import Mathlib

/-!
# Tunnelling through an oxide with Gaussian thickness fluctuations: thickness slope and high-bias enhancement

Electrons tunnel through a gate oxide whose thickness t follows an uncut Gaussian with mean t₀ and standard deviation σ. At zero bias each patch carries the current density j = j₀·exp(−2κt), with constant prefactor j₀ and amplitude decay rate κ. The following results of this model are taken as premises. The mean current density obeys ln(⟨j⟩/j₀) = −2κt₀ + 2κ²σ². Under a voltage V, the WKB exponent has κb in place of κ, and the enhancement F = ⟨j⟩/j(t₀) obeys ln F = s²b²/2, where s = 2κσ. In the Fowler–Nordheim regime, v = qV/U ≥ 1, the factor is b = 2/(3v); q is the elementary charge and U the barrier height.

In the first theorem, p is κ, w is t₀, and r is the ratio t₀/σ. In the second, p is s and w is v.
-/

open Real

namespace TunnellingThroughAnOxideWithGaussian

/-- With the ratio r = t₀/σ held fixed, the derivative of ln(⟨j⟩/j₀) = −2κt₀ + 2κ²(t₀/r)² with respect to the mean thickness t₀ is −2κ(1 − s/r), where s = 2κt₀/r. -/
theorem log_mean_current_slope_at_fixed_relative_roughness (p w r : ℝ) (hp : 0 < p) (hw : 0 < w) (hr : 0 < r) :
    deriv (fun w ↦ (-2) * p * w + 2 * p ^ 2 * (w / r) ^ 2) w = (-2) * p * (1 - 2 * p * w / r / r) := by
  have hder : HasDerivAt (fun w ↦ (-2) * p * w + 2 * p ^ 2 * (w / r) ^ 2) _ w :=
    ((hasDerivAt_id' _).const_mul ((-2) * p)).fun_add ((((hasDerivAt_id' _).div_const r).fun_pow 2).const_mul (2 * p ^ 2))
  rw [hder.deriv]
  ring

/-- Inserting the Fowler–Nordheim factor b = 2/(3v) into the logarithm of the enhancement, s²b²/2, gives 2s²/(9v²). -/
theorem log_enhancement_with_fowler_nordheim_factor (p w : ℝ) (hp : 0 < p) (hw : 0 < w) :
    p ^ 2 * (2 / (3 * w)) ^ 2 / 2 = 2 * p ^ 2 / (9 * w ^ 2) := by
  ring

end TunnellingThroughAnOxideWithGaussian
